import Mathlib

/-!
# Image charge at a plane dielectric surface

A point charge stands in vacuum at distance d from the plane surface of a dielectric with relative permittivity er. The dielectric fills the half-space z < 0; it is linear, homogeneous and isotropic and carries no free charge. The charge lies on the z axis at z = d, and rho is the distance from this axis. Potentials are divided by q/(4π ε₀), where q is the charge and ε₀ the vacuum permittivity. The trial potential in the vacuum is that of the charge itself and an image charge −q (er − 1)/(er + 1) at z = −d. The trial potential in the dielectric is that of a single charge 2q/(er + 1) at z = d, with no further factor 1/er.
-/

open Real

namespace ImageChargeAtAPlaneDielectric

/-- At the surface z = 0, the trial potential of the vacuum side equals that of the dielectric side. -/
theorem potential_continuous_at_surface (d rho er : ℝ) (hd : 0 < d) (hrho : 0 < rho) (her : 0 < er)
    (hne : √(rho ^ 2 + (0 - d) ^ 2) ≠ 0) (hne1 : √(rho ^ 2 + (0 + d) ^ 2) ≠ 0) :
    1 / √(rho ^ 2 + (0 - d) ^ 2) - (er - 1) / (er + 1) / √(rho ^ 2 + (0 + d) ^ 2) = 2 / (er + 1) / √(rho ^ 2 + (0 - d) ^ 2) := by
  field_simp
  ring

/-- At z = 0, the z derivative of the vacuum-side potential equals er times the z derivative of the dielectric-side potential. This is the continuity of the normal electric displacement. -/
theorem normal_displacement_continuous_at_surface (d rho er : ℝ) (hd : 0 < d) (hrho : 0 < rho) (her : 0 < er)
    (hne : √(rho ^ 2 + (0 - d) ^ 2) ≠ 0) (hne1 : √(rho ^ 2 + (0 + d) ^ 2) ≠ 0) :
    deriv (fun z ↦ 1 / √(rho ^ 2 + (z - d) ^ 2) - (er - 1) / (er + 1) / √(rho ^ 2 + (z + d) ^ 2)) 0 = er * deriv (fun z ↦ 2 / (er + 1) / √(rho ^ 2 + (z - d) ^ 2)) 0 := by
  have hder1 : HasDerivAt (fun z ↦ 1 / √(rho ^ 2 + (z - d) ^ 2) - (er - 1) / (er + 1) / √(rho ^ 2 + (z + d) ^ 2)) _ 0 :=
    ((hasDerivAt_const _ 1).fun_div (((((hasDerivAt_id' _).sub_const d).fun_pow 2).const_add (rho ^ 2)).sqrt (by positivity)) (by positivity)).fun_sub ((hasDerivAt_const _ ((er - 1) / (er + 1))).fun_div (((((hasDerivAt_id' _).add_const d).fun_pow 2).const_add (rho ^ 2)).sqrt (by positivity)) (by positivity))
  have hder2 : HasDerivAt (fun z ↦ 2 / (er + 1) / √(rho ^ 2 + (z - d) ^ 2)) _ 0 :=
    (hasDerivAt_const _ (2 / (er + 1))).fun_div (((((hasDerivAt_id' _).sub_const d).fun_pow 2).const_add (rho ^ 2)).sqrt (by positivity)) (by positivity)
  rw [hder1.deriv, hder2.deriv]
  field_simp
  ring

end ImageChargeAtAPlaneDielectric
